import Mathlib

/-!
# Charge Balance and Sensitivity of a Capacitive Displacement Readout

A movable plate between two fixed electrodes forms a capacitance ca with electrode 1 and cb with electrode 2. A fixed capacitance cp joins the plate's node to ground. During reset, a switch connects the node to ground while both electrodes are at 0 V. The switch's thermal noise makes the node charge fluctuate, and the charge present when the switch opens, qn, stays on the node; it is taken as positive here. Electrode 1 is then stepped to +vs and electrode 2 to −vs, which brings the node to the voltage vsym. The node does not leak.

The displacement of the plate towards electrode 1, divided by the rest gap, is u. For parallel plates without fringing field, ca = c0/(1 − u) and cb = c0/(1 + u), where c0 is the capacitance of each electrode to the plate at rest.
-/

open Real

namespace ChargeBalanceAndSensitivityOfA

/-- If the node voltage is vsym = (qn + (ca − cb)·vs)/(ca + cb + cp), the charges on the node's plates of the three capacitors add up to the frozen charge qn. -/
theorem node_voltage_satisfies_charge_balance (ca cb cp vs qn vsym : ℝ) (hca : 0 < ca) (hcb : 0 < cb) (hcp : 0 < cp) (hvs : 0 < vs)
    (hqn : 0 < qn) (evsym : vsym = (qn + (ca - cb) * vs) / (ca + cb + cp)) :
    ca * (vsym - vs) + cb * (vsym + vs) + cp * vsym = qn := by
  subst evsym
  field_simp
  ring

/-- Without frozen charge, the derivative of the node voltage after the step with respect to the relative displacement u, taken at u = 0, is 2·c0·vs/(2·c0 + cp). -/
theorem deriv_signal_voltage_at_rest (cp c0 vs : ℝ) (hcp : 0 < cp) (hc0 : 0 < c0) (hvs : 0 < vs)
    (hne : c0 / (1 - 0) + c0 / (1 + 0) + cp ≠ 0) :
    deriv (fun u ↦ (c0 / (1 - u) - c0 / (1 + u)) * vs / (c0 / (1 - u) + c0 / (1 + u) + cp)) 0 = 2 * c0 * vs / (2 * c0 + cp) := by
  have hder : HasDerivAt (fun u ↦ (c0 / (1 - u) - c0 / (1 + u)) * vs / (c0 / (1 - u) + c0 / (1 + u) + cp)) _ 0 :=
    ((((hasDerivAt_const _ c0).fun_div ((hasDerivAt_id' _).const_sub 1) (by positivity)).fun_sub ((hasDerivAt_const _ c0).fun_div ((hasDerivAt_id' _).const_add 1) (by positivity))).mul_const vs).fun_div ((((hasDerivAt_const _ c0).fun_div ((hasDerivAt_id' _).const_sub 1) (by positivity)).fun_add ((hasDerivAt_const _ c0).fun_div ((hasDerivAt_id' _).const_add 1) (by positivity))).add_const cp) (by positivity)
  rw [hder.deriv]
  field_simp
  ring

end ChargeBalanceAndSensitivityOfA
